import Mathlib

/-!
# Coulomb scattering of a muon in first Born approximation

A muon scatters elastically off a fixed, unscreened point nucleus of charge Ze, treated in first Born approximation with ħ = c = 1. A spinless Klein–Gordon particle serves as comparison.

The mass is ms, the magnitude of the momentum is ps, the total energy is Es = √(ps² + ms²), and the speed is bs = ps/Es. The scattering angle is th, and za is Zα, with α the fine-structure constant. Vq = −4π·za/q² is the Fourier transform of the potential energy −za/r at momentum transfer q = 2·ps·sin(th/2); Vs stands for its magnitude. Plane waves are normalised to one particle in a cubic box of side Lb. Ss is the squared spinor factor |ū′γ⁰u|², for initial and final spinors u and u′ normalised to u†u = 2·Es. Fermi's golden rule, the density of final states and the Born amplitude are taken as given.
-/

open Real

namespace CoulombScatteringOfAMuonIn

/-- The golden-rule rate per solid angle, 2π times the squared matrix element Vs²·Ss/(2·Es·Lb³)² times the density of states Lb³·ps·Es/(2π)³, divided by the incident flux bs/Lb³, equals Vs²·Ss/(16π²). The box size cancels. -/
theorem golden_rule_rate_over_flux_independent_of_box (ps ms Lb Vs Ss Es bs : ℝ) (hps : 0 < ps) (hms : 0 < ms) (hLb : 0 < Lb) (hVs : 0 < Vs)
    (hSs : 0 < Ss) (eEs : Es = √(ps ^ 2 + ms ^ 2)) (ebs : bs = ps / Es) :
    2 * π * (Vs ^ 2 * Ss / (2 * Es * Lb ^ 3) ^ 2) * (Lb ^ 3 * ps * Es / (2 * π) ^ 3) / (bs / Lb ^ 3) = Vs ^ 2 * Ss / (16 * π ^ 2) := by
  subst ebs eEs
  field_simp
  ring

/-- For a spinless particle in the Coulomb potential, the square of the first Born amplitude −2·Es·Vq/(4π) equals (za/(2·bs·ps))²/sin⁴(th/2), provided sin(th/2) ≠ 0. -/
theorem spinless_born_amplitude_squared (ps ms th za Es Vq bs : ℝ) (hps : 0 < ps) (hms : 0 < ms) (hth : 0 < th) (hza : 0 < za)
    (hne : (2 * ps * sin (th / 2)) ^ 2 ≠ 0) (hne1 : (sin (th / 2)) ^ 4 ≠ 0)
    (eEs : Es = √(ps ^ 2 + ms ^ 2)) (eVq : Vq = (-4) * π * za / (2 * ps * sin (th / 2)) ^ 2)
    (ebs : bs = ps / Es) :
    (2 * Es * Vq / (4 * π)) ^ 2 = (za / (2 * bs * ps)) ^ 2 / (sin (th / 2)) ^ 4 := by
  subst ebs eVq eEs
  field_simp

/-- Speed times momentum equals the kinetic energy Es − ms multiplied by (Es + ms)/Es. -/
theorem speed_times_momentum_from_kinetic_energy (ps ms Es bs : ℝ) (hps : 0 < ps) (hms : 0 < ms) (eEs : Es = √(ps ^ 2 + ms ^ 2))
    (ebs : bs = ps / Es) :
    bs * ps = (Es - ms) * (Es + ms) / Es := by
  subst ebs eEs
  grind

end CoulombScatteringOfAMuonIn
